import Mathlib

/-!
# Energy change on coupling a filled adsorbate level to a d level

A filled adsorbate orbital couples to one metal d orbital at higher energy. The adsorbate level holds two electrons and the d level 2f; after coupling, the lower level holds two and the upper 2f. D is the d level energy minus the adsorbate level energy. The coupling V is the Hamiltonian matrix element between the two orbitals minus their overlap S times the midpoint energy of the uncoupled levels. The premise S = −aV defines the positive constant a, and t = V². The coupled levels lie at xlow and xup, measured from that midpoint, and Rt = √(t + (1 − a²t)D²/4) is the square root in their formulas. Efull is the change in the sum of occupied one-electron energies on coupling.
-/

open Real

namespace EnergyChangeOnCouplingAFilled

/-- The energy change Efull equals the orthogonalisation cost 2(1 + f)at/(1 − a²t) minus the level-splitting term 2(1 − f)(Rt/(1 − a²t) − D/2). -/
theorem energy_change_eq_orthogonalisation_sub_splitting (a D t f Rt xlow xup Efull : ℝ) (ha : 0 < a) (hD : 0 < D) (ht : 0 < t) (hf : 0 < f)
    (hne : 1 - a ^ 2 * t ≠ 0) (eRt : Rt = √(t + (1 - a ^ 2 * t) * D ^ 2 / 4))
    (exlow : xlow = (a * t - Rt) / (1 - a ^ 2 * t))
    (exup : xup = (a * t + Rt) / (1 - a ^ 2 * t))
    (eEfull : Efull = 2 * (xlow + D / 2) + 2 * f * (xup - D / 2)) :
    Efull = 2 * (1 + f) * a * t / (1 - a ^ 2 * t) - 2 * (1 - f) * (Rt / (1 - a ^ 2 * t) - D / 2) := by
  subst eEfull exup exlow eRt
  ring

/-- To first order in a about a = 0, the coefficient of V² in the weak-coupling energy change, −2(1 − f)(1/D + a²D/4) + 2(1 + f)a, becomes −2(1 − f)/D + 2(1 + f)a. -/
theorem weak_coupling_coefficient_to_first_order_in_a (a D f : ℝ) (ha : 0 < a) (hD : 0 < D) (hf : 0 < f) :
    (-2) * (1 - f) * (1 / D + 0 ^ 2 * D / 4) + 2 * (1 + f) * 0 + a * deriv (fun a ↦ (-2) * (1 - f) * (1 / D + a ^ 2 * D / 4) + 2 * (1 + f) * a) 0 = (-2) * (1 - f) / D + 2 * (1 + f) * a := by
  have hder : HasDerivAt (fun a ↦ (-2) * (1 - f) * (1 / D + a ^ 2 * D / 4) + 2 * (1 + f) * a) _ 0 :=
    ((((((hasDerivAt_id' _).fun_pow 2).mul_const D).div_const 4).const_add (1 / D)).const_mul ((-2) * (1 - f))).fun_add ((hasDerivAt_id' _).const_mul (2 * (1 + f)))
  rw [hder.deriv]
  ring

/-- For a full d level (f = 1), the energy change on coupling is 4at/(1 − a²t). -/
theorem energy_change_of_full_d_level (a D t : ℝ) (ha : 0 < a) (hD : 0 < D) (ht : 0 < t) (hne : 1 - a ^ 2 * t ≠ 0) :
    2 * ((a * t - √(t + (1 - a ^ 2 * t) * D ^ 2 / 4)) / (1 - a ^ 2 * t) + D / 2) + 2 * 1 * ((a * t + √(t + (1 - a ^ 2 * t) * D ^ 2 / 4)) / (1 - a ^ 2 * t) - D / 2) = 4 * a * t / (1 - a ^ 2 * t) := by
  ring

end EnergyChangeOnCouplingAFilled
